import Mathlib

/-!
# Kerker mixing with a mismatched wavevector in a periodic metallic cell

A self-consistent field loop treats a uniform electron gas in a periodic cell of length Ls, with linear Hartree response and Thomas-Fermi screening (wavevector ks). A density error wave exp(iqx), with q in radians per length, has residual −ε times the error, where ε = 1+ks²/q². Mixing with parameter α and preconditioner P multiplies the wave by 1−αμ, with eigenvalue μ = Pε. Plain mixing has P = 1; Kerker mixing has P = q²/(q²+qs²), with filter wavevector qs. In both, μ approaches 1 for short waves. For eigenvalues between 1 and μ, the best α is 2/(1+μ), giving the rate (worst error factor) |μ−1|/(μ+1). The condition number assumed for plain mixing is s. The smallest wavevector is 2π/Ls; Cs/Ls is a possibly wrong substitute. The periodic Green's function of −d²/dx² is G(x) = Ls/12−x/2+x²/(2Ls) for 0 ≤ x ≤ Ls.
-/

open Real

namespace KerkerMixingWithAMismatchedWavevector

/-- The Kerker preconditioner times the dielectric function ε = 1 + ks²/q² gives the eigenvalue μ = (q² + ks²)/(q² + qs²). -/
theorem kerker_eigenvalue_eq (q ks qs : ℝ) (hq : 0 < q) (hks : 0 < ks) (hqs : 0 < qs) :
    q ^ 2 / (q ^ 2 + qs ^ 2) * (1 + ks ^ 2 / q ^ 2) = (q ^ 2 + ks ^ 2) / (q ^ 2 + qs ^ 2) := by
  field_simp

/-- With the mixing parameter α = 2/(s + 1), the error factor 1 − α at the short-wave end μ = 1 equals (s − 1)/(s + 1), the rate predicted for condition number s. -/
theorem short_wave_factor_eq_predicted_rate (s : ℝ) (hs : 0 < s) :
    1 - 2 / (s + 1) = (s - 1) / (s + 1) := by
  field_simp
  ring

/-- At x = Ls the Green's function G takes the value Ls/12, the same as at x = 0. -/
theorem green_function_same_at_cell_ends (Ls : ℝ) (hLs : 0 < Ls) :
    Ls / 12 - Ls / 2 + Ls ^ 2 / (2 * Ls) = Ls / 12 := by
  field_simp
  ring

/-- The Kerker eigenvalue is the weighted average of 1 and ks²/qs², with weights w = q²/(q² + qs²) and 1 − w. -/
theorem kerker_eigenvalue_eq_weighted_average (q ks qs : ℝ) (hq : 0 < q) (hks : 0 < ks) (hqs : 0 < qs) :
    q ^ 2 / (q ^ 2 + qs ^ 2) + (1 - q ^ 2 / (q ^ 2 + qs ^ 2)) * ks ^ 2 / qs ^ 2 = (q ^ 2 + ks ^ 2) / (q ^ 2 + qs ^ 2) := by
  field_simp
  ring

/-- With the length-independent mixing parameter α = 2/(1 + ks²/qs²), the Kerker error factor 1 − αμ of a wave q is the product of (ks² − qs²)/(ks² + qs²) and (q² − qs²)/(q² + qs²). -/
theorem kerker_error_factor_factorises (q ks qs : ℝ) (hq : 0 < q) (hks : 0 < ks) (hqs : 0 < qs) :
    1 - 2 / (1 + ks ^ 2 / qs ^ 2) * (q ^ 2 + ks ^ 2) / (q ^ 2 + qs ^ 2) = (ks ^ 2 - qs ^ 2) / (ks ^ 2 + qs ^ 2) * ((q ^ 2 - qs ^ 2) / (q ^ 2 + qs ^ 2)) := by
  field_simp
  ring

/-- For the Kerker eigenvalue μ at q, the mixing parameter 2/(1 + μ), tuned to a cell whose smallest wavevector is q, equals 2(q² + qs²)/(ks² + qs² + 2q²). -/
theorem kerker_tuned_mixing_parameter_eq (q ks qs : ℝ) (hq : 0 < q) (hks : 0 < ks) (hqs : 0 < qs) :
    2 / (1 + (q ^ 2 + ks ^ 2) / (q ^ 2 + qs ^ 2)) = 2 * (q ^ 2 + qs ^ 2) / (ks ^ 2 + qs ^ 2 + 2 * q ^ 2) := by
  field_simp
  ring

/-- For the Kerker eigenvalue μ at q, the ratio (μ − 1)/(μ + 1), whose magnitude is the tuned rate for a cell with smallest wavevector q, equals (ks² − qs²)/(ks² + qs² + 2q²). -/
theorem kerker_tuned_signed_rate_eq (q ks qs : ℝ) (hq : 0 < q) (hks : 0 < ks) (hqs : 0 < qs) :
    ((q ^ 2 + ks ^ 2) / (q ^ 2 + qs ^ 2) - 1) / ((q ^ 2 + ks ^ 2) / (q ^ 2 + qs ^ 2) + 1) = (ks ^ 2 - qs ^ 2) / (ks ^ 2 + qs ^ 2 + 2 * q ^ 2) := by
  field_simp
  ring

/-- The denominator ks² + qs² + 2q² of the tuned Kerker rate at q = 2π/Ls, divided by its value at q = Cs/Ls, minus 1, equals 2(4π² − Cs²)/((ks² + qs²)Ls² + 2Cs²). For ks ≠ qs this is the relative error in the predicted rate when Cs/Ls is taken as the smallest wavevector. -/
theorem kerker_tuned_rate_relative_error (ks qs Ls Cs : ℝ) (hks : 0 < ks) (hqs : 0 < qs) (hLs : 0 < Ls) (hCs : 0 < Cs) :
    (ks ^ 2 + qs ^ 2 + 2 * (2 * π / Ls) ^ 2) / (ks ^ 2 + qs ^ 2 + 2 * (Cs / Ls) ^ 2) - 1 = 2 * (4 * π ^ 2 - Cs ^ 2) / ((ks ^ 2 + qs ^ 2) * Ls ^ 2 + 2 * Cs ^ 2) := by
  field_simp
  ring

end KerkerMixingWithAMismatchedWavevector
